import Mathlib

/-!
# Auger ideality and Lambertian light absorption in a silicon solar cell

An undoped, neutral silicon base has flat quasi-Fermi levels, Boltzmann carriers and Auger recombination only. With impact ionisation neglected, its recombination current density is j0·exp(3V/(2vt)), where V is the cell voltage, vt = kT/q the thermal voltage and j0 the constant prefactor.

For the optics, the base has thickness Wd, absorption coefficient al and refractive index nr, with air outside. The front transmits all incident light, the rear reflects all light, and the surfaces randomise directions. For weak absorption (al·Wd ≪ 1), the internal photon radiance Lr is isotropic and uniform. Per unit area, the flux π·Lr/nr² then escapes through the front and 4π·al·Wd·Lr is absorbed.
-/

open Real

namespace AugerIdealityAndLambertianLightAbsorption

/-- For the recombination current density j0·exp(3V/(2vt)), the diode ideality is 2/3. The ideality is taken as the reciprocal of vt times the derivative of the current's logarithm with respect to V. -/
theorem auger_ideality_eq_two_thirds (vt V j0 : ℝ) (hvt : 0 < vt) (hV : 0 < V) (hj0 : 0 < j0)
    (hne : vt * deriv (fun V ↦ log (j0 * exp (3 * V / (2 * vt)))) V ≠ 0) :
    1 / (vt * deriv (fun V ↦ log (j0 * exp (3 * V / (2 * vt)))) V) = 2 / 3 := by
  have hder : HasDerivAt (fun V ↦ log (j0 * exp (3 * V / (2 * vt)))) _ V :=
    ((((hasDerivAt_id' _).const_mul 3).div_const (2 * vt)).exp.const_mul j0).log (by positivity)
  rw [hder.deriv]
  field_simp

/-- The absorbed flux divided by the sum of the escaping and absorbed fluxes equals 4nr²·al·Wd/(1 + 4nr²·al·Wd). -/
theorem absorbed_fraction_eq_of_escape_and_absorption (al Wd Lr nr : ℝ) (hal : 0 < al) (hWd : 0 < Wd) (hLr : 0 < Lr) (hnr : 0 < nr) :
    4 * π * al * Wd * Lr / (π * Lr / nr ^ 2 + 4 * π * al * Wd * Lr) = 4 * nr ^ 2 * al * Wd / (1 + 4 * nr ^ 2 * al * Wd) := by
  field_simp

/-- The thickness Wd times the derivative of the absorbed fraction 4nr²·al·Wd/(1 + 4nr²·al·Wd) with respect to Wd equals 4nr²·al·Wd/(1 + 4nr²·al·Wd)². -/
theorem thickness_mul_deriv_absorbed_fraction (al Wd nr : ℝ) (hal : 0 < al) (hWd : 0 < Wd) (hnr : 0 < nr) :
    Wd * deriv (fun Wd ↦ 4 * nr ^ 2 * al * Wd / (1 + 4 * nr ^ 2 * al * Wd)) Wd = 4 * nr ^ 2 * al * Wd / (1 + 4 * nr ^ 2 * al * Wd) ^ 2 := by
  have hder : HasDerivAt (fun Wd ↦ 4 * nr ^ 2 * al * Wd / (1 + 4 * nr ^ 2 * al * Wd)) _ Wd :=
    ((hasDerivAt_id' _).const_mul (4 * nr ^ 2 * al)).fun_div (((hasDerivAt_id' _).const_mul (4 * nr ^ 2 * al)).const_add 1) (by positivity)
  rw [hder.deriv]
  ring

end AugerIdealityAndLambertianLightAbsorption
